import Mathlib

/-!
# Linear compressibilities and bulk modulus of uniaxial crystals

A homogeneous, linearly elastic crystal of hexagonal, trigonal or tetragonal symmetry is put under hydrostatic pressure p, starting from the unstressed state. c11, c12, c13 and c33 are its elastic stiffnesses in Voigt notation, with the third axis along c, all taken as positive. As = c11 + c12 and Ds = As·c33 − 2·c13² are abbreviations. bas and bcs are the linear compressibilities −(1/l)·dl/dp at p = 0, where l is a length along an a axis for bas and along the c axis for bcs. Their formulas bas = (c33 − c13)/Ds and bcs = (As − 2·c13)/Ds are premises. Ks = 1/(2·bas + bcs) is the bulk modulus −V·dp/dV at p = 0, with V the volume. The denominators are assumed to be nonzero. A cubic crystal has c33 = c11 and c13 = c12.
-/

open Real

namespace LinearCompressibilitiesAndBulkModulusOf

/-- The linear compressibility along the a axes equals (Ks − c13)/(Ks·(As − 2·c13)), a form with the bulk modulus in place of c33. -/
theorem a_axis_compressibility_from_bulk_modulus (c11 c12 c13 c33 As Ds bas bcs Ks : ℝ) (hc11 : 0 < c11) (hc12 : 0 < c12) (hc13 : 0 < c13)
    (hc33 : 0 < c33) (hne : Ds ≠ 0) (hne1 : 2 * bas + bcs ≠ 0)
    (hne2 : Ks * (As - 2 * c13) ≠ 0) (eAs : As = c11 + c12)
    (eDs : Ds = As * c33 - 2 * c13 ^ 2) (ebas : bas = (c33 - c13) / Ds)
    (ebcs : bcs = (As - 2 * c13) / Ds) (eKs : Ks = 1 / (2 * bas + bcs)) :
    (Ks - c13) / (Ks * (As - 2 * c13)) = bas := by
  subst eKs ebcs ebas eDs eAs
  grind

/-- The linear compressibility along the c axis equals (As − 2·Ks)/(Ks·(As − 2·c13)), a form with the bulk modulus in place of c33. -/
theorem c_axis_compressibility_from_bulk_modulus (c11 c12 c13 c33 As Ds bas bcs Ks : ℝ) (hc11 : 0 < c11) (hc12 : 0 < c12) (hc13 : 0 < c13)
    (hc33 : 0 < c33) (hne : Ds ≠ 0) (hne1 : 2 * bas + bcs ≠ 0)
    (hne2 : Ks * (As - 2 * c13) ≠ 0) (eAs : As = c11 + c12)
    (eDs : Ds = As * c33 - 2 * c13 ^ 2) (ebas : bas = (c33 - c13) / Ds)
    (ebcs : bcs = (As - 2 * c13) / Ds) (eKs : Ks = 1 / (2 * bas + bcs)) :
    (As - 2 * Ks) / (Ks * (As - 2 * c13)) = bcs := by
  subst eKs ebcs ebas eDs eAs
  grind

/-- The stiffness sum c11 + c12 minus twice the bulk modulus equals Ks·(As − 2·c13)²/Ds. -/
theorem stiffness_sum_minus_twice_bulk_modulus (c11 c12 c13 c33 As Ds bas bcs Ks : ℝ) (hc11 : 0 < c11) (hc12 : 0 < c12) (hc13 : 0 < c13)
    (hc33 : 0 < c33) (hne : Ds ≠ 0) (hne1 : 2 * bas + bcs ≠ 0) (eAs : As = c11 + c12)
    (eDs : Ds = As * c33 - 2 * c13 ^ 2) (ebas : bas = (c33 - c13) / Ds)
    (ebcs : bcs = (As - 2 * c13) / Ds) (eKs : Ks = 1 / (2 * bas + bcs)) :
    As - 2 * Ks = Ks * (As - 2 * c13) ^ 2 / Ds := by
  subst eKs ebcs ebas eDs eAs
  grind

/-- With the stiffnesses of a cubic crystal, the formula for the linear compressibility along the a axes reduces to 1/(c11 + 2·c12). -/
theorem a_axis_compressibility_cubic (c11 c12 : ℝ) (hc11 : 0 < c11) (hc12 : 0 < c12)
    (hne : (c11 + c12) * c11 - 2 * c12 ^ 2 ≠ 0) :
    (c11 - c12) / ((c11 + c12) * c11 - 2 * c12 ^ 2) = 1 / (c11 + 2 * c12) := by
  grind

/-- With the stiffnesses of a cubic crystal, the formula for the linear compressibility along the c axis reduces to 1/(c11 + 2·c12). -/
theorem c_axis_compressibility_cubic (c11 c12 : ℝ) (hc11 : 0 < c11) (hc12 : 0 < c12)
    (hne : (c11 + c12) * c11 - 2 * c12 ^ 2 ≠ 0) :
    (c11 + c12 - 2 * c12) / ((c11 + c12) * c11 - 2 * c12 ^ 2) = 1 / (c11 + 2 * c12) := by
  grind

end LinearCompressibilitiesAndBulkModulusOf
